import Mathlib

/-!
# Stability of a snapback branch with source resistance and cable capacitance

A voltage source feeds, through a resistance Rs, a cable capacitance Cs in parallel with a device whose static slope dV/dI is −rs. Small deviations proportional to exp(z·t), with z real here, are modes when 1 + Z(z)(1/Rs + z·Cs) = 0, where Z is the device impedance.

In the first model, a series inductance Ls gives Z = −rs + z·Ls. If Z(z) < 0 at some z > 0, the circuit is unstable for every Rs once Cs exceeds 1/(z·|Z(z)|).

In the second model, an internal variable follows the current with lag ts, giving the impedance Zl = Rh − (Rh+rs)/(1+z·ts), where Rh is the instantaneous resistance. Here Ls means the effective inductance ts·(Rh+rs). Stability requires Rs > rs and Cs below the limit (ts/rs)(1+Rh/Rs).

These stability criteria are taken as given. All circuit parameters are positive.
-/

open Real

namespace StabilityOfASnapbackBranchWith

/-- For the device with series inductance, the capacitance bound 1/(z·(rs − Ls·z)), evaluated at the rate z = rs/(2·Ls), equals 4·Ls/rs². -/
theorem series_inductance_instability_bound_value (Ls rs : ℝ) (hLs : 0 < Ls) (hrs : 0 < rs)
    (hne : rs / (2 * Ls) * (rs - Ls * (rs / (2 * Ls))) ≠ 0) :
    1 / (rs / (2 * Ls) * (rs - Ls * (rs / (2 * Ls)))) = 4 * Ls / rs ^ 2 := by
  field_simp
  ring

/-- For z > 0, the impedance of the device with a lag equals the static slope −rs plus the term z·ts·(Rh + rs)/(1 + z·ts). -/
theorem lag_impedance_eq_static_slope_plus_lag_term (rs ts Rh z Zl : ℝ) (hrs : 0 < rs) (hts : 0 < ts) (hRh : 0 < Rh) (hz : 0 < z)
    (eZl : Zl = Rh - (Rh + rs) / (1 + z * ts)) :
    Zl = (-rs) + z * ts * (Rh + rs) / (1 + z * ts) := by
  subst eZl
  field_simp
  ring

/-- The derivative with respect to z of the impedance of the device with a lag, taken at z = 0, is the effective inductance ts·(Rh + rs). -/
theorem lag_impedance_deriv_at_zero_eq_effective_inductance (rs ts Rh : ℝ) (hrs : 0 < rs) (hts : 0 < ts) (hRh : 0 < Rh) (hne : 1 + 0 * ts ≠ 0) :
    deriv (fun z ↦ Rh - (Rh + rs) / (1 + z * ts)) 0 = ts * (Rh + rs) := by
  have hder : HasDerivAt (fun z ↦ Rh - (Rh + rs) / (1 + z * ts)) _ 0 :=
    ((hasDerivAt_const _ (Rh + rs)).fun_div (((hasDerivAt_id' _).mul_const ts).const_add 1) (by positivity)).const_sub Rh
  rw [hder.deriv]
  ring

/-- For the device with a lag and z > 0, multiplying the left side of the mode equation, 1 + Zl·(1/Rs + z·Cs), by 1 + z·ts gives the quadratic ts·Rh·Cs·z² + (ts·(1 + Rh/Rs) − rs·Cs)·z + 1 − rs/Rs. -/
theorem lag_mode_function_times_lag_factor_eq_quadratic (Rs Cs rs ts Rh z Zl : ℝ) (hRs : 0 < Rs) (hCs : 0 < Cs) (hrs : 0 < rs) (hts : 0 < ts)
    (hRh : 0 < Rh) (hz : 0 < z) (eZl : Zl = Rh - (Rh + rs) / (1 + z * ts)) :
    (1 + z * ts) * (1 + Zl * (1 / Rs + z * Cs)) = ts * Rh * Cs * z ^ 2 + (ts * (1 + Rh / Rs) - rs * Cs) * z + 1 - rs / Rs := by
  subst eZl
  field_simp
  ring

/-- The capacitance limit (ts/rs)(1 + Rh/Rs) of the device with a lag equals its effective inductance ts·(Rh + rs) divided by rs·Rs, plus (ts/rs)(1 − rs/Rs). -/
theorem lag_capacitance_limit_eq_inductive_term_plus_lag_term (Rs rs ts Rh : ℝ) (hRs : 0 < Rs) (hrs : 0 < rs) (hts : 0 < ts) (hRh : 0 < Rh) :
    ts / rs * (1 + Rh / Rs) = ts * (Rh + rs) / (rs * Rs) + ts / rs * (1 - rs / Rs) := by
  ring

/-- The instantaneous resistance, written as Ls/ts − rs in terms of the effective inductance, equals rs/ts times the difference between the time constant Ls/rs and the lag ts. -/
theorem instantaneous_resistance_factorization (Ls rs ts : ℝ) (hLs : 0 < Ls) (hrs : 0 < rs) (hts : 0 < ts) :
    Ls / ts - rs = rs / ts * (Ls / rs - ts) := by
  field_simp

end StabilityOfASnapbackBranchWith
